import Mathlib

/-!
# Lattice relaxation around a silicon vacancy

A vacancy in silicon holds electrons in three degenerate t₂ orbitals, which transform as x, y and z and have occupations nx, ny and nz. The electrons couple linearly to a twofold degenerate tetragonal mode of the lattice, and this coupling is diagonal in the orbitals. The mode is harmonic, with stiffness k > 0 for both components. Its two displacement coordinates are called x and y; they are not positions in space. Each electron exerts a force of magnitude f > 0 on the mode, in a direction set by its orbital. The components of the total force along the coordinates x and y are fx = f(nz − nx/2 − ny/2) and fy = f√3(nx − ny)/2. The lattice energy at fixed occupations is k(x² + y²)/2 − fx·x − fy·y, the elastic energy plus the coupling to the electrons.
-/

open Real

namespace LatticeRelaxationAroundASiliconVacancy

/-- The derivative of the lattice energy with respect to the mode coordinate x, at fixed y, is zero at x = fx/k. -/
theorem lattice_energy_stationary_in_first_coordinate (y nx ny nz f k fx : ℝ) (hf : 0 < f) (hk : 0 < k) (efx : fx = f * (nz - nx / 2 - ny / 2)) :
    deriv (fun x ↦ k * (x ^ 2 + y ^ 2) / 2 - f * (nz - nx / 2 - ny / 2) * x - f * √3 * (nx - ny) / 2 * y) (fx / k) = 0 := by
  subst efx
  have hder : HasDerivAt (fun x ↦ k * (x ^ 2 + y ^ 2) / 2 - f * (nz - nx / 2 - ny / 2) * x - f * √3 * (nx - ny) / 2 * y) _ (f * (nz - nx / 2 - ny / 2) / k) :=
    ((((((hasDerivAt_id' _).fun_pow 2).add_const (y ^ 2)).const_mul k).div_const 2).fun_sub ((hasDerivAt_id' _).const_mul (f * (nz - nx / 2 - ny / 2)))).sub_const (f * √3 * (nx - ny) / 2 * y)
  rw [hder.deriv]
  grind

/-- The derivative of the lattice energy with respect to the mode coordinate y, at fixed x, is zero at y = fy/k. -/
theorem lattice_energy_stationary_in_second_coordinate (x nx ny nz f k fy : ℝ) (hf : 0 < f) (hk : 0 < k) (efy : fy = f * √3 * (nx - ny) / 2) :
    deriv (fun y ↦ k * (x ^ 2 + y ^ 2) / 2 - f * (nz - nx / 2 - ny / 2) * x - f * √3 * (nx - ny) / 2 * y) (fy / k) = 0 := by
  subst efy
  have hder : HasDerivAt (fun y ↦ k * (x ^ 2 + y ^ 2) / 2 - f * (nz - nx / 2 - ny / 2) * x - f * √3 * (nx - ny) / 2 * y) _ (f * √3 * (nx - ny) / 2 / k) :=
    ((((((hasDerivAt_id' _).fun_pow 2).const_add (x ^ 2)).const_mul k).div_const 2).sub_const (f * (nz - nx / 2 - ny / 2) * x)).fun_sub ((hasDerivAt_id' _).const_mul (f * √3 * (nx - ny) / 2))
  rw [hder.deriv]
  grind

/-- At the displacement (fx/k, fy/k), the lattice energy is −f²/(2k) times nx² + ny² + nz² − nx·ny − ny·nz − nz·nx. -/
theorem lattice_energy_at_displaced_position (nx ny nz f k fx fy : ℝ) (hf : 0 < f) (hk : 0 < k)
    (efx : fx = f * (nz - nx / 2 - ny / 2)) (efy : fy = f * √3 * (nx - ny) / 2) :
    k * ((fx / k) ^ 2 + (fy / k) ^ 2) / 2 - f * (nz - nx / 2 - ny / 2) * (fx / k) - f * √3 * (nx - ny) / 2 * (fy / k) = (-f ^ 2) * (nx ^ 2 + ny ^ 2 + nz ^ 2 - nx * ny - ny * nz - nz * nx) / (2 * k) := by
  subst efy efx
  field_simp
  rw [Real.sq_sqrt (by positivity)]
  ring

end LatticeRelaxationAroundASiliconVacancy
